import Mathlib

/-!
# Polar rotors in a slowly raised electric field: work and free energy

Rigid linear rotors (dipole moment μ, rotational constant B) start in equilibrium at temperature T. A field is raised slowly to ℰ without collisions, so populations stay frozen and the work W exceeds the free-energy change ΔF.

Write y = μℰ/B and bb = B/(k_B·T); zz is the zero-field partition function. To second order, level (J, M) shifts by B·y²·s(J,M). For rotational quantum number J ≥ 1, tJ is the sum of s(J,M)² over M; its closed form is assumed. Put S = 1/36 + Σ tJ·exp(−bb·J(J+1)), summed over J ≥ 1, and vv = S − 1/(36·zz).

The leading-order expressions per molecule are taken as given: |ΔF|/B = y²/(6·zz), (W − ΔF)/B = bb·y⁴·vv/(2·zz), and η = 6·bb·y²·vv, the fractional shortfall of the polarisation from its equilibrium value.
-/

open Real

namespace PolarRotorsInASlowlyRaised

/-- For positive y, bb, zz and vv, the leading-order expression for W − ΔF divided by that for |ΔF| equals η/2, half the leading-order fractional shortfall in polarisation. -/
theorem relative_free_energy_error_eq_half_polarisation_shortfall (y bb zz vv : ℝ) (hy : 0 < y) (hbb : 0 < bb) (hzz : 0 < zz) (hvv : 0 < vv) :
    bb * y ^ 4 * vv / (2 * zz) / (y ^ 2 / (6 * zz)) = 6 * bb * y ^ 2 * vv / 2 := by
  field_simp

/-- For real J > 0 with 2J − 1 ≠ 0, the closed form tJ = (2J+1)/(20J(J+1)(2J−1)(2J+3)) for the sum of squared Stark-shift coefficients has the partial fractions 60·tJ = 2/(2J−1) − 1/J + 2/(2J+3) − 1/(J+1). -/
theorem squared_stark_coefficient_sum_partial_fractions (J tJ : ℝ) (hJ : 0 < J) (hne : 20 * J * (J + 1) * (2 * J - 1) * (2 * J + 3) ≠ 0)
    (hne1 : 2 * J - 1 ≠ 0)
    (etJ : tJ = (2 * J + 1) / (20 * J * (J + 1) * (2 * J - 1) * (2 * J + 3))) :
    60 * tJ = 2 / (2 * J - 1) - 1 / J + 2 / (2 * J + 3) - 1 / (J + 1) := by
  subst etJ
  field_simp
  ring

end PolarRotorsInASlowlyRaised
